import Mathlib

/-!
# Derivatives of the scalar functions in the orbital transformation

In the orbital transformation, an electronic energy is minimised over real orbitals with coefficient matrix C(X) = C₀ c(A) + X s(A), where A = XᵀSX. Here S is the symmetric, positive definite overlap matrix of the basis, C₀ is a fixed reference with C₀ᵀSC₀ = I, and the variable X obeys the linear constraint XᵀSC₀ = 0. The matrix functions are evaluated by applying c(z) = cos √z and s(z) = sin √z / √z to the eigenvalues of A. The energy gradient with respect to X contains divided differences of c and s between these eigenvalues, which for equal eigenvalues are the derivatives c′(z) and s′(z). In the theorems, z is a positive real number standing for an eigenvalue of A, √z is the corresponding orbital rotation angle θ, and derivatives are taken with respect to z.
-/

open Real

namespace DerivativesOfTheScalarFunctionsIn

/-- For z > 0, the function c(z) = cos √z has the derivative c′(z) = −sin √z / (2√z). -/
theorem deriv_cos_sqrt (z : ℝ) (hz : 0 < z) :
    deriv (fun z ↦ cos (√z)) z = (-sin (√z)) / (2 * √z) := by
  have hder : HasDerivAt (fun z ↦ cos (√z)) _ z :=
    ((hasDerivAt_id' _).sqrt (by positivity)).cos
  rw [hder.deriv]
  ring

/-- For z > 0, the function s(z) = sin √z / √z has the derivative s′(z) = (cos √z − sin √z / √z) / (2z). -/
theorem deriv_sin_sqrt_div_sqrt (z : ℝ) (hz : 0 < z) :
    deriv (fun z ↦ sin (√z) / √z) z = (cos (√z) - sin (√z) / √z) / (2 * z) := by
  have hder : HasDerivAt (fun z ↦ sin (√z) / √z) _ z :=
    ((hasDerivAt_id' _).sqrt (by positivity)).sin.fun_div ((hasDerivAt_id' _).sqrt (by positivity)) (by positivity)
  rw [hder.deriv]
  field_simp
  rw [Real.sq_sqrt (by positivity)]
  ring

end DerivativesOfTheScalarFunctionsIn
